import Mathlib

/-!
# Electron motion between collisions in a uniform magnetic field

An electron of mass m and charge −e moves between collisions in a uniform magnetic field of magnitude Bs. The local Cartesian axes x and y are perpendicular to the field, with x, y and the field direction right-handed; in a magnetron, x is the cross-field and y the azimuthal direction. Here t is the time since the last collision, w = e·Bs/m is the cyclotron angular frequency, and Gs = −Eₓ is the constant driving electric field, so that w·Gs/Bs = e·Gs/m. The velocity components vx and vy obey

dvx/dt = w·Gs/Bs − w·vy,   dvy/dt = w·vx.

The first theorem concerns motion starting from rest. The other two concern zero electric field, with a1 and a2 the initial x and y velocity components. The theorems take t, w, Bs, Gs, a1 and a2 as positive.
-/

open Real

namespace ElectronMotionBetweenCollisionsInA

/-- In a constant driving field, the velocity components vx = (Gs/Bs)·sin(w·t) and vy = (Gs/Bs)·(1 − cos(w·t)) satisfy the cross-field equation of motion dvx/dt = w·Gs/Bs − w·vy. -/
theorem driven_orbit_satisfies_cross_field_equation (t w Bs Gs : ℝ) (ht : 0 < t) (hw : 0 < w) (hBs : 0 < Bs) (hGs : 0 < Gs) :
    deriv (fun t ↦ Gs / Bs * sin (w * t)) t = w * Gs / Bs - w * (Gs / Bs) * (1 - cos (w * t)) := by
  have hder : HasDerivAt (fun t ↦ Gs / Bs * sin (w * t)) _ t :=
    ((hasDerivAt_id' _).const_mul w).sin.const_mul (Gs / Bs)
  rw [hder.deriv]
  ring

/-- The gyration velocity components vx = a1·cos(w·t) − a2·sin(w·t) and vy = a1·sin(w·t) + a2·cos(w·t) satisfy dvx/dt = −w·vy, the cross-field equation of motion without electric field. -/
theorem free_gyration_satisfies_cross_field_equation (t w a1 a2 vy : ℝ) (ht : 0 < t) (hw : 0 < w) (ha1 : 0 < a1) (ha2 : 0 < a2)
    (evy : vy = a1 * sin (w * t) + a2 * cos (w * t)) :
    deriv (fun t ↦ a1 * cos (w * t) - a2 * sin (w * t)) t = (-w) * vy := by
  subst evy
  have hder : HasDerivAt (fun t ↦ a1 * cos (w * t) - a2 * sin (w * t)) _ t :=
    (((hasDerivAt_id' _).const_mul w).cos.const_mul a1).fun_sub (((hasDerivAt_id' _).const_mul w).sin.const_mul a2)
  rw [hder.deriv]
  ring

/-- The gyration velocity components vx = a1·cos(w·t) − a2·sin(w·t) and vy = a1·sin(w·t) + a2·cos(w·t) satisfy the azimuthal equation of motion dvy/dt = w·vx. -/
theorem free_gyration_satisfies_azimuthal_equation (t w a1 a2 vx : ℝ) (ht : 0 < t) (hw : 0 < w) (ha1 : 0 < a1) (ha2 : 0 < a2)
    (evx : vx = a1 * cos (w * t) - a2 * sin (w * t)) :
    deriv (fun t ↦ a1 * sin (w * t) + a2 * cos (w * t)) t = w * vx := by
  subst evx
  have hder : HasDerivAt (fun t ↦ a1 * sin (w * t) + a2 * cos (w * t)) _ t :=
    (((hasDerivAt_id' _).const_mul w).sin.const_mul a1).fun_add (((hasDerivAt_id' _).const_mul w).cos.const_mul a2)
  rw [hder.deriv]
  ring

end ElectronMotionBetweenCollisionsInA
